import Mathlib

/-!
# Acoustic waves in the fast stage of droplet impact

A spherical drop of radius r and density rh strikes a flat rigid wall at speed v, far below its constant sound speed cc. Viscosity, surface tension, gravity and the surrounding gas are neglected, and the liquid obeys linear acoustics. In the frame of the undisturbed drop, t is the time since first contact and z the distance into the liquid from the plane of first contact. Early on, the contact area is π·2·r·v·t. Behind the wave front, the normal velocity integrated over the plane at z is then Q = v·π·2·r·v·(t − z/cc), and the integrated excess pressure is P = rh·cc·Q.

For the centre of the contact area, w is the time t divided by r·v/(2·cc²), the duration of the fast stage. The farthest wall point whose sound contributes there lies at the distance √(1 + w) − 1, in units of r·v/cc.
-/

open Real

namespace AcousticWavesInTheFastStage

/-- The integrated velocity Q and the integrated pressure P satisfy the acoustic momentum balance: density times the time derivative of Q equals minus the z derivative of P. -/
theorem momentum_balance_of_plane_integrals (r v cc rh t z : ℝ) (hr : 0 < r) (hv : 0 < v) (hcc : 0 < cc) (hrh : 0 < rh) (ht : 0 < t)
    (hz : 0 < z) :
    rh * deriv (fun t ↦ v * π * 2 * r * v * (t - z / cc)) t = -deriv (fun z ↦ rh * cc * v * π * 2 * r * v * (t - z / cc)) z := by
  have hder1 : HasDerivAt (fun t ↦ v * π * 2 * r * v * (t - z / cc)) _ t :=
    ((hasDerivAt_id' _).sub_const (z / cc)).const_mul (v * π * 2 * r * v)
  have hder2 : HasDerivAt (fun z ↦ rh * cc * v * π * 2 * r * v * (t - z / cc)) _ z :=
    (((hasDerivAt_id' _).div_const cc).const_sub t).const_mul (rh * cc * v * π * 2 * r * v)
  rw [hder1.deriv, hder2.deriv]
  field_simp

/-- The same P and Q satisfy the acoustic mass balance: the time derivative of P equals minus density times sound speed squared times the z derivative of Q. -/
theorem mass_balance_of_plane_integrals (r v cc rh t z : ℝ) (hr : 0 < r) (hv : 0 < v) (hcc : 0 < cc) (hrh : 0 < rh) (ht : 0 < t)
    (hz : 0 < z) :
    deriv (fun t ↦ rh * cc * v * π * 2 * r * v * (t - z / cc)) t = (-rh) * cc ^ 2 * deriv (fun z ↦ v * π * 2 * r * v * (t - z / cc)) z := by
  have hder1 : HasDerivAt (fun t ↦ rh * cc * v * π * 2 * r * v * (t - z / cc)) _ t :=
    ((hasDerivAt_id' _).sub_const (z / cc)).const_mul (rh * cc * v * π * 2 * r * v)
  have hder2 : HasDerivAt (fun z ↦ v * π * 2 * r * v * (t - z / cc)) _ z :=
    (((hasDerivAt_id' _).div_const cc).const_sub t).const_mul (v * π * 2 * r * v)
  rw [hder1.deriv, hder2.deriv]
  field_simp

/-- Twice the derivative of the scaled source distance √(1 + w) − 1 with respect to the scaled time w is 1/√(1 + w), the pressure at the centre of the contact area in units of rh·cc·v. -/
theorem central_pressure_from_source_distance (w : ℝ) (hw : 0 < w) :
    2 * deriv (fun w ↦ √(1 + w) - 1) w = 1 / √(1 + w) := by
  have hder : HasDerivAt (fun w ↦ √(1 + w) - 1) _ w :=
    (((hasDerivAt_id' _).const_add 1).sqrt (by positivity)).sub_const 1
  rw [hder.deriv]
  ring

end AcousticWavesInTheFastStage
